import Mathlib

/-!
# Nucleation barrier of a tilted disc-shaped crystal nucleus

Crystal nuclei in an annealed amorphous In–Ga–Zn–O film are modelled as discs of fixed height aa and variable radius r lying flat in the free surface, with the c axis tilted by an angle t from the film normal. With gg the edge energy per unit rim area and bb the net driving energy per unit disc area, forming a disc costs the free energy ΔG = 2π·r·aa·gg − π·r²·bb. The model takes bb = B − K·t²/2, where B is the net driving energy per area at zero tilt and K·t²/2 is the extra face energy per area due to tilt. The barrier at zero tilt in units of the thermal energy kT is nn = π·aa²·gg²/(B·kT), and u = K·t²/(2B) is the fraction of B lost to tilt. For u < 1, the barrier at tilt t in units of kT is then nn/(1 − u).
-/

open Real

namespace NucleationBarrierOfATiltedDisc

/-- For positive height, edge energy and net driving energy, the derivative of the disc's free energy of formation with respect to its radius vanishes at the critical radius r = aa·gg/bb. -/
theorem disc_free_energy_stationary_at_critical_radius (aa gg bb : ℝ) (haa : 0 < aa) (hgg : 0 < gg) (hbb : 0 < bb) :
    deriv (fun r ↦ 2 * π * r * aa * gg - π * r ^ 2 * bb) (aa * gg / bb) = 0 := by
  have hder : HasDerivAt (fun r ↦ 2 * π * r * aa * gg - π * r ^ 2 * bb) _ (aa * gg / bb) :=
    ((((hasDerivAt_id' _).const_mul (2 * π)).mul_const aa).mul_const gg).fun_sub ((((hasDerivAt_id' _).fun_pow 2).const_mul π).mul_const bb)
  rw [hder.deriv]
  grind

/-- For positive height, edge energy and net driving energy, the disc's free energy of formation at the critical radius aa·gg/bb equals π·aa²·gg²/bb. -/
theorem disc_free_energy_at_critical_radius (aa gg bb : ℝ) (haa : 0 < aa) (hgg : 0 < gg) (hbb : 0 < bb) :
    2 * π * (aa * gg / bb) * aa * gg - π * (aa * gg / bb) ^ 2 * bb = π * aa ^ 2 * gg ^ 2 / bb := by
  field_simp
  ring

/-- For nn > 0 and u > 0 with u ≠ 1, the expression nn/(1 − u) for the barrier in units of kT is exactly the sum of the zero-tilt value nn, the linear term nn·u and the remainder nn·u²/(1 − u). -/
theorem reduced_barrier_eq_zero_tilt_plus_linear_plus_remainder (nn u : ℝ) (hnn : 0 < nn) (hu : 0 < u) (hne : 1 - u ≠ 0) :
    nn / (1 - u) = nn + nn * u + nn * u ^ 2 / (1 - u) := by
  field_simp
  ring

end NucleationBarrierOfATiltedDisc
